import Mathlib

/-!
# Metal desorption during growth of a III-V layer

A III-V crystal MX grows from metal adatoms, which can desorb. Assume no liquid metal, ideal vapours, equilibrium with X₂ vapour and at step edges, unit evaporation coefficient and steady state. The desorption flux (Jsym, Jd) is taken as

(√ps)³·exp(sg − Hs/th)/(√pv·√(2π·ms·th)).

Here ms is the metal atom's mass, th = kT, ps the standard pressure, pv the X₂ pressure, Hs the standard enthalpy and sg the standard entropy over k of MX(solid) → M(gas) + ½X₂(gas), both constant. Js is the fresh metal supply flux, rr the returning fraction of desorbed atoms, Ji the total supply flux.

With finite diffusion between steps at x = ±Ls/2, Jd applies at the steps, and the adatom density is taken as

tau·Ji − tau·(Ji − Jd)·cosh(x/lam)/cosh(Ls/(2·lam)),

with mean time before desorption tau, diffusion length lam and diffusion coefficient lam²/tau.
-/

open Real

namespace MetalDesorptionDuringGrowthOfA

/-- When a fraction rr of the desorbed atoms returns, the total supply Js + rr·Jd minus the desorption flux Jd equals Js − (1 − rr)·Jd. -/
theorem net_flux_with_returning_atoms (Jd Js rr : ℝ) (hJd : 0 < Jd) (hJs : 0 < Js) (hrr : 0 < rr) :
    Js + rr * Jd - Jd = Js - (1 - rr) * Jd := by
  ring

/-- If the desorption flux is Js/(1 − rr), with rr ≠ 1, the fresh supply plus the returning flux equals the desorption flux. -/
theorem total_supply_equals_desorption_at_stop_flux (Js rr : ℝ) (hJs : 0 < Js) (hrr : 0 < rr) (hne : 1 - rr ≠ 0) :
    Js + rr * (Js / (1 - rr)) = Js / (1 - rr) := by
  field_simp
  ring

/-- At fixed temperature, raising the X₂ pressure from pv to 4·pv halves the desorption flux. -/
theorem fourfold_dimer_pressure_halves_desorption_flux (ms th ps pv Hs sg Jsym : ℝ) (hms : 0 < ms) (hth : 0 < th) (hps : 0 < ps) (hpv : 0 < pv)
    (hHs : 0 < Hs) (hsg : 0 < sg)
    (eJsym : Jsym = (√ps) ^ 3 * exp (sg - Hs / th) / (√pv * √(2 * π * ms * th))) :
    (√ps) ^ 3 * exp (sg - Hs / th) / (√(4 * pv) * √(2 * π * ms * th)) = Jsym / 2 := by
  subst eJsym
  simp
  ring

/-- At fixed temperature, pv times the derivative of the logarithm of the desorption flux with respect to the X₂ pressure pv is −1/2. -/
theorem log_desorption_flux_slope_in_log_pressure_eq_neg_half (ms th ps pv Hs sg : ℝ) (hms : 0 < ms) (hth : 0 < th) (hps : 0 < ps) (hpv : 0 < pv)
    (hHs : 0 < Hs) (hsg : 0 < sg) :
    pv * deriv (fun pv ↦ log ((√ps) ^ 3 * exp (sg - Hs / th) / (√pv * √(2 * π * ms * th)))) pv = (-1) / 2 := by
  have hder : HasDerivAt (fun pv ↦ log ((√ps) ^ 3 * exp (sg - Hs / th) / (√pv * √(2 * π * ms * th)))) _ pv :=
    ((hasDerivAt_const _ ((√ps) ^ 3 * exp (sg - Hs / th))).fun_div (((hasDerivAt_id' _).sqrt (by positivity)).mul_const (√(2 * π * ms * th))) (by positivity)).log (by positivity)
  rw [hder.deriv]
  field_simp
  rw [Real.sq_sqrt (by positivity)]
  ring

/-- At fixed X₂ pressure, the derivative of the logarithm of the desorption flux with respect to the thermal energy th = kT is (Hs − th/2)/th². -/
theorem deriv_log_desorption_flux_wrt_thermal_energy (ms th ps pv Hs sg : ℝ) (hms : 0 < ms) (hth : 0 < th) (hps : 0 < ps) (hpv : 0 < pv)
    (hHs : 0 < Hs) (hsg : 0 < sg) :
    deriv (fun th ↦ log ((√ps) ^ 3 * exp (sg - Hs / th) / (√pv * √(2 * π * ms * th)))) th = (Hs - th / 2) / th ^ 2 := by
  have hder : HasDerivAt (fun th ↦ log ((√ps) ^ 3 * exp (sg - Hs / th) / (√pv * √(2 * π * ms * th)))) _ th :=
    (((((hasDerivAt_const _ Hs).fun_div (hasDerivAt_id' _) (by positivity)).const_sub sg).exp.const_mul ((√ps) ^ 3)).fun_div ((((hasDerivAt_id' _).const_mul (2 * π * ms)).sqrt (by positivity)).const_mul (√pv)) (by positivity)).log (by positivity)
  rw [hder.deriv]
  field_simp
  rw [Real.sq_sqrt (by positivity)]
  ring

/-- At the step x = Ls/2, the adatom density profile takes the value tau·Jd. -/
theorem adatom_density_at_right_step (lam tau Ls Ji Jd : ℝ) (hlam : 0 < lam) (htau : 0 < tau) (hLs : 0 < Ls) (hJi : 0 < Ji)
    (hJd : 0 < Jd) :
    tau * Ji - tau * (Ji - Jd) * cosh (Ls / 2 / lam) / cosh (Ls / (2 * lam)) = tau * Jd := by
  field_simp
  ring

/-- At the step x = −Ls/2, the adatom density profile takes the value tau·Jd. -/
theorem adatom_density_at_left_step (lam tau Ls Ji Jd : ℝ) (hlam : 0 < lam) (htau : 0 < tau) (hLs : 0 < Ls) (hJi : 0 < Ji)
    (hJd : 0 < Jd) :
    tau * Ji - tau * (Ji - Jd) * cosh ((-Ls) / 2 / lam) / cosh (Ls / (2 * lam)) = tau * Jd := by
  simp only [Real.sinh_eq, Real.cosh_eq, Real.tanh_eq_sinh_div_cosh]
  field_simp
  ring

/-- The diffusion current per unit step length into the step at x = Ls/2, that is −lam²/tau times the derivative of the adatom density with respect to x there, equals lam·(Ji − Jd)·tanh(Ls/(2·lam)). -/
theorem diffusion_current_into_right_step (lam tau Ls Ji Jd : ℝ) (hlam : 0 < lam) (htau : 0 < tau) (hLs : 0 < Ls) (hJi : 0 < Ji)
    (hJd : 0 < Jd) :
    (-lam ^ 2) / tau * deriv (fun x ↦ tau * Ji - tau * (Ji - Jd) * cosh (x / lam) / cosh (Ls / (2 * lam))) (Ls / 2) = lam * (Ji - Jd) * tanh (Ls / (2 * lam)) := by
  have hder : HasDerivAt (fun x ↦ tau * Ji - tau * (Ji - Jd) * cosh (x / lam) / cosh (Ls / (2 * lam))) _ (Ls / 2) :=
    ((((hasDerivAt_id' _).div_const lam).cosh.const_mul (tau * (Ji - Jd))).div_const (cosh (Ls / (2 * lam)))).const_sub (tau * Ji)
  rw [hder.deriv]
  rw [Real.tanh_eq_sinh_div_cosh]
  field_simp

end MetalDesorptionDuringGrowthOfA
